import Mathlib

/-!
# Two steps in reducing the Coulomb integral of a Gaussian charge cloud to the Boys function

A Gaussian charge cloud exp(−p|r − P|²), with exponent p > 0 and centre P, acts on a point charge at C. In its Coulomb integral ∫ exp(−p|r − P|²)/|r − C| d³r, the inverse distance is written as 1/|r − C| = (2/√π) ∫₀^∞ exp(−w²|r − C|²) dw, where w is an auxiliary integration variable. Completing the square in r and substituting s = w/√(p + w²) lead to (2π/p) F₀(p|P − C|²), with the Boys function F₀(x) = ∫₀¹ exp(−xs²) ds. The theorems give the completed square for one Cartesian direction and the derivative of the substitution. The symbols q, A and B are the coordinates of r, P and C along that direction. The theorems take p, w, q, A and B to be positive.
-/

open Real

namespace TwoStepsInReducingTheCoulomb

/-- For positive p, w, q, A and B, the sum p(q − A)² + w²(q − B)² from the two Gaussian exponents equals (p + w²) times the squared distance of q from the weighted centre (pA + w²B)/(p + w²), plus the term [pw²/(p + w²)](A − B)². -/
theorem gaussian_exponents_complete_square_in_one_coordinate (p w A B q : ℝ) (hp : 0 < p) (hw : 0 < w) (hA : 0 < A) (hB : 0 < B) (hq : 0 < q) :
    p * (q - A) ^ 2 + w ^ 2 * (q - B) ^ 2 = (p + w ^ 2) * (q - (p * A + w ^ 2 * B) / (p + w ^ 2)) ^ 2 + p * w ^ 2 / (p + w ^ 2) * (A - B) ^ 2 := by
  field_simp
  ring

/-- For positive p and w, the substitution s = w/√(p + w²) has the derivative ds/dw = p/(p + w²)^(3/2). -/
theorem derivative_of_boys_substitution (p w : ℝ) (hp : 0 < p) (hw : 0 < w) :
    deriv (fun w ↦ w / √(p + w ^ 2)) w = p * (1 / (√(p + w ^ 2)) ^ 3) := by
  have hder : HasDerivAt (fun w ↦ w / √(p + w ^ 2)) _ w :=
    (hasDerivAt_id' _).fun_div ((((hasDerivAt_id' _).fun_pow 2).const_add p).sqrt (by positivity)) (by positivity)
  rw [hder.deriv]
  field_simp
  rw [Real.sq_sqrt (by positivity)]
  ring

end TwoStepsInReducingTheCoulomb
